import Mathlib

/-!
# Internal photoemission: Fermi factors and extrapolation of the Fowler law to the barrier

In internal photoemission, a photon of energy hν lifts a carrier from a metal over a barrier of height Bs into a semiconductor. States at energy ε from the Fermi level are occupied with probability f(x) = 1/(1 + exp x), where x = ε/kT and kT is the thermal energy; nu is hν/kT. The premises are a wide isotropic parabolic band with Fermi energy E_F, weak light, equal transition probabilities, escape without scattering when motion normal to the interface clears the barrier, and Bs, hν ≫ kT. For excess photon energy Ds = hν − Bs ≫ kT, the Fowler law, taken as given, puts the yield per absorbed photon at Y = (Ds² + aa²)/(8E_F·hν), where aa = πkT/√3. Thus S = √(8E_F·hν·Y) equals √(Ds² + aa²). At zero temperature, √Y is proportional to Ds/√(Bs + Ds).
-/

open Real

namespace InternalPhotoemissionFermiFactorsAndExtrapolation

/-- The probability that an electron state at reduced energy −x is empty equals the Fermi function at x: 1 − f(−x) = f(x). -/
theorem hole_occupation_is_fermi_function (x : ℝ) :
    1 - 1 / (1 + exp (-x)) = 1 / (1 + exp x) := by
  simp only [Real.exp_add, Real.exp_sub, Real.exp_neg]
  field_simp
  ring

/-- For two states at reduced energies x − nu and x, the occupation factor for absorption, f(x − nu)[1 − f(x)], minus that for stimulated emission, f(x)[1 − f(x − nu)], equals f(x − nu) − f(x). -/
theorem absorption_minus_stimulated_emission_eq_fermi_difference (x nu : ℝ) (hnu : 0 < nu) :
    1 / (1 + exp (x - nu)) * (1 - 1 / (1 + exp x)) - 1 / (1 + exp x) * (1 - 1 / (1 + exp (x - nu))) = 1 / (1 + exp (x - nu)) - 1 / (1 + exp x) := by
  ring

/-- The tangent to S = √(Ds² + aa²) at a positive excess energy Ds, with nonzero slope, meets the energy axis at the excess energy −aa²/Ds, that is, aa²/Ds below the barrier. -/
theorem thermal_shift_of_tangent_intercept (Ds aa : ℝ) (hDs : 0 < Ds) (haa : 0 < aa)
    (hne : deriv (fun Ds ↦ √(Ds ^ 2 + aa ^ 2)) Ds ≠ 0) :
    Ds - √(Ds ^ 2 + aa ^ 2) / deriv (fun Ds ↦ √(Ds ^ 2 + aa ^ 2)) Ds = (-aa ^ 2) / Ds := by
  have hder : HasDerivAt (fun Ds ↦ √(Ds ^ 2 + aa ^ 2)) _ Ds :=
    (((hasDerivAt_id' _).fun_pow 2).add_const (aa ^ 2)).sqrt (by positivity)
  rw [hder.deriv]
  field_simp
  rw [Real.sq_sqrt (by positivity)]
  ring

/-- For positive Bs and Ds, the logarithmic derivative with respect to Ds of Ds/√(Bs + Ds), which is √Y at zero temperature up to a constant factor, equals (2Bs + Ds)/[2Ds(Bs + Ds)]. -/
theorem log_derivative_of_sqrt_yield_at_zero_temperature (Bs Ds : ℝ) (hBs : 0 < Bs) (hDs : 0 < Ds) :
    deriv (fun Ds ↦ log (Ds / √(Bs + Ds))) Ds = (2 * Bs + Ds) / (2 * Ds * (Bs + Ds)) := by
  have hder : HasDerivAt (fun Ds ↦ log (Ds / √(Bs + Ds))) _ Ds :=
    ((hasDerivAt_id' _).fun_div (((hasDerivAt_id' _).const_add Bs).sqrt (by positivity)) (by positivity)).log (by positivity)
  rw [hder.deriv]
  field_simp
  rw [Real.sq_sqrt (by positivity)]
  ring

end InternalPhotoemissionFermiFactorsAndExtrapolation
